import Mathlib

/-!
# Sublimation and growth of a compound film: power-law rates and a two-step model

A pure solid film MX exchanges matter with an ideal vapour at fixed temperature: 2 MX(s) ⇌ 2 M(g) + X₂(g). The activity of M is x, that of X₂ is y, and equilibrium is the curve x²y = Kq, with Kq the equilibrium constant. In a power-law rate with a forward and a reverse term, M and X₂ have the exponents a1 and a2 in the forward term, b1 and b2 in the reverse term.

In a two-step model, MX(s) ⇌ M(g) + X(ad) is followed by 2 X(ad) ⇌ X₂(g), with dilute, ideal adsorbed X at steady state. Om is the saturation ratio x²y/Kq, and g = 2k₂K₁²/(k₁x²), with k₁ and k₂ the forward rate constants of the steps and K₁ the equilibrium constant of the first. The reduced activity of adsorbed X is its activity divided by K₁/x, the value that balances the first step.
-/

open Real

namespace SublimationAndGrowthOfACompound

/-- Along the equilibrium curve, the logarithm of the activity-dependent factor in the ratio of the reverse to the forward term has the derivative (b1 − a1 − 2(b2 − a2))/x with respect to the activity x of M. -/
theorem deriv_log_reverse_forward_ratio_along_equilibrium (x Kq a1 a2 b1 b2 : ℝ) (hx : 0 < x) (hKq : 0 < Kq) :
    deriv (fun x ↦ (b1 - a1) * log x + (b2 - a2) * log (Kq / x ^ 2)) x = (b1 - a1 - 2 * (b2 - a2)) / x := by
  have hder : HasDerivAt (fun x ↦ (b1 - a1) * log x + (b2 - a2) * log (Kq / x ^ 2)) _ x :=
    (((hasDerivAt_id' _).log (by positivity)).const_mul (b1 - a1)).fun_add ((((hasDerivAt_const _ Kq).fun_div ((hasDerivAt_id' _).fun_pow 2) (by positivity)).log (by positivity)).const_mul (b2 - a2))
  rw [hder.deriv]
  field_simp
  ring

/-- At fixed g, the closed expression for the reduced activity of adsorbed X has the derivative g/√(1 + 4g + 4g²Om) with respect to the saturation ratio Om. -/
theorem deriv_reduced_adsorbate_activity_wrt_saturation_ratio (g Om : ℝ) (hg : 0 < g) (hOm : 0 < Om) :
    deriv (fun Om ↦ ((-1) + √(1 + 4 * g * (1 + g * Om))) / (2 * g)) Om = g / √(1 + 4 * g + 4 * g ^ 2 * Om) := by
  have hder : HasDerivAt (fun Om ↦ ((-1) + √(1 + 4 * g * (1 + g * Om))) / (2 * g)) _ Om :=
    (((((((hasDerivAt_id' _).const_mul g).const_add 1).const_mul (4 * g)).const_add 1).sqrt (by positivity)).const_add (-1)).div_const (2 * g)
  rw [hder.deriv]
  field_simp
  ring

end SublimationAndGrowthOfACompound
